import Mathlib

/-!
# Source field and logarithmic current slope of a double-gate tunnel transistor

An n-channel silicon tunnel transistor has an undoped body between two gates at equal voltage. Body and insulators are charge-free, and the potential is uniform across the body thickness. It is zero at the source edge x = 0 and tends to p > 0 deep in the long channel. The permittivities of body and insulator are es and eo, the body thickness is dsi, and each insulator is dox thick. The decay length of the potential is ls, also written l.

The drain current is aa·w·F·exp(−bb/F), with constants aa and bb and the source-edge field magnitude F = (g + w)/l. Here w is the energy by which the source valence-band edge lies above the channel conduction-band edge, and g is the band gap, both divided by the elementary charge. Ds is the derivative of the current's natural logarithm with respect to w.
-/

open Real

namespace SourceFieldAndLogarithmicCurrentSlope

/-- The body potential p·(1 − exp(−x/ls)) has the slope p/ls at the source edge x = 0. This slope is the magnitude of the electric field there. -/
theorem potential_slope_at_source_edge (p es eo dsi dox ls : ℝ) (hp : 0 < p) (hes : 0 < es) (heo : 0 < eo) (hdsi : 0 < dsi)
    (hdox : 0 < dox) (els : ls = √(es * dsi * dox / (2 * eo))) :
    deriv (fun x ↦ p * (1 - exp ((-x) / √(es * dsi * dox / (2 * eo))))) 0 = p / ls := by
  subst els
  have hder : HasDerivAt (fun x ↦ p * (1 - exp ((-x) / √(es * dsi * dox / (2 * eo))))) _ 0 :=
    (((hasDerivAt_id' _).fun_neg.div_const (√(es * dsi * dox / (2 * eo)))).exp.const_sub 1).const_mul p
  rw [hder.deriv]
  simp
  ring

/-- The derivative of the natural logarithm of the drain current with respect to the window voltage w is 1/w + 1/(g + w) + bb·l/(g + w)². -/
theorem log_current_derivative_wrt_window (w g l bb aa Ds : ℝ) (hw : 0 < w) (hg : 0 < g) (hl : 0 < l) (hbb : 0 < bb) (haa : 0 < aa)
    (eDs : Ds = 1 / w + 1 / (g + w) + bb * l / (g + w) ^ 2) :
    deriv (fun w ↦ log (aa * w * (g + w) / l * exp ((-bb) * l / (g + w)))) w = Ds := by
  subst eDs
  have hder : HasDerivAt (fun w ↦ log (aa * w * (g + w) / l * exp ((-bb) * l / (g + w)))) _ w :=
    (((((hasDerivAt_id' _).const_mul aa).fun_mul ((hasDerivAt_id' _).const_add g)).div_const l).fun_mul ((hasDerivAt_const _ ((-bb) * l)).fun_div ((hasDerivAt_id' _).const_add g) (by positivity)).exp).log (by positivity)
  rw [hder.deriv]
  field_simp
  ring

end SourceFieldAndLogarithmicCurrentSlope
